import Mathlib

/-!
# Self-heating and the apparent voltage acceleration of tunnel junction breakdown

A magnetic tunnel junction is stressed at constant voltage v. Its time to breakdown is assumed to follow τ = C·exp(−g·v + ek/T), where g is the voltage acceleration coefficient at fixed temperature and ek = Eₐ/k is the activation energy divided by Boltzmann's constant. Joule heating raises the junction's steady absolute temperature to T = t0 + r·v². Here t0 is the temperature of the surroundings, r = Rₜₕ/R is the thermal resistance to the surroundings divided by the electrical resistance, and θ = r·v² is the temperature rise. The parameters C, g, ek and r depend on neither voltage nor temperature, and v, g, ek, r and t0 are positive. The apparent voltage acceleration is A = −d(ln τ)/dv, to which the constant ln C does not contribute. Its heating part is S = 2·ek·r·v/T².
-/

open Real

namespace SelfHeatingAndTheApparentVoltage

/-- The apparent voltage acceleration, minus the voltage derivative of ln(τ/C) = −g·v + ek/(t0 + r·v²), equals g plus the heating part S = 2·ek·r·v/(t0 + r·v²)². -/
theorem apparent_acceleration_eq_coefficient_plus_heating_part (v g ek r t0 : ℝ) (hv : 0 < v) (hg : 0 < g) (hek : 0 < ek) (hr : 0 < r) (ht0 : 0 < t0) :
    -deriv (fun v ↦ (-g) * v + ek / (t0 + r * v ^ 2)) v = g + 2 * ek * r * v / (t0 + r * v ^ 2) ^ 2 := by
  have hder : HasDerivAt (fun v ↦ (-g) * v + ek / (t0 + r * v ^ 2)) _ v :=
    ((hasDerivAt_id' _).const_mul (-g)).fun_add ((hasDerivAt_const _ ek).fun_div ((((hasDerivAt_id' _).fun_pow 2).const_mul r).const_add t0) (by positivity))
  rw [hder.deriv]
  ring

/-- At fixed voltage and surrounding temperature, the logarithmic derivative r·∂(ln S)/∂r of the heating part with respect to the ratio r of thermal to electrical resistance equals (t0 − θ)/(t0 + θ), where θ = r·v². -/
theorem heating_part_log_derivative_in_resistance_ratio (v ek r t0 : ℝ) (hv : 0 < v) (hek : 0 < ek) (hr : 0 < r) (ht0 : 0 < t0) :
    deriv (fun r ↦ log (2 * ek * r * v / (t0 + r * v ^ 2) ^ 2)) r * r = (t0 - r * v ^ 2) / (t0 + r * v ^ 2) := by
  have hder : HasDerivAt (fun r ↦ log (2 * ek * r * v / (t0 + r * v ^ 2) ^ 2)) _ r :=
    ((((hasDerivAt_id' _).const_mul (2 * ek)).mul_const v).fun_div ((((hasDerivAt_id' _).mul_const (v ^ 2)).const_add t0).fun_pow 2) (by positivity)).log (by positivity)
  rw [hder.deriv]
  field_simp
  ring

/-- At fixed resistance ratio r and surrounding temperature, the logarithmic derivative v·∂(ln S)/∂v of the heating part with respect to the voltage equals (t0 − 3θ)/(t0 + θ), where θ = r·v². -/
theorem heating_part_log_derivative_in_voltage (v ek r t0 : ℝ) (hv : 0 < v) (hek : 0 < ek) (hr : 0 < r) (ht0 : 0 < t0) :
    deriv (fun v ↦ log (2 * ek * r * v / (t0 + r * v ^ 2) ^ 2)) v * v = (t0 - 3 * r * v ^ 2) / (t0 + r * v ^ 2) := by
  have hder : HasDerivAt (fun v ↦ log (2 * ek * r * v / (t0 + r * v ^ 2) ^ 2)) _ v :=
    (((hasDerivAt_id' _).const_mul (2 * ek * r)).fun_div (((((hasDerivAt_id' _).fun_pow 2).const_mul r).const_add t0).fun_pow 2) (by positivity)).log (by positivity)
  rw [hder.deriv]
  field_simp
  ring

end SelfHeatingAndTheApparentVoltage
